import Mathlib

/-!
# Conductivity of a semimetal with electron-hole friction

A semimetal holds n electrons and p holes per volume, with charges −e and +e. A weak, static, uniform electric field drives them, without a magnetic field. The lattice exerts the force −a·v_e per volume on the electrons and −b·v_h on the holes, where v_e and v_h are the drift velocities. Mutual friction exerts −y·(v_e − v_h) per volume on the electrons and the opposite force on the holes. The steady force balances give the conductivity divided by e²,

s = (n²b + p²a + y(n − p)²) / (ab + y(a + b)),

which is the starting point here.
-/

open Real

namespace ConductivityOfASemimetalWithElectron

/-- The conductivity divided by e² is the sum of two parallel channels. The first, (n − p)²/(a + b), does not contain the mutual friction y, while the second has y in its denominator. -/
theorem conductivity_eq_sum_of_two_channels (a b n p y s : ℝ) (ha : 0 < a) (hb : 0 < b) (hn : 0 < n) (hp : 0 < p) (hy : 0 < y)
    (es : s = (n ^ 2 * b + p ^ 2 * a + y * (n - p) ^ 2) / (a * b + y * (a + b))) :
    s = (n - p) ^ 2 / (a + b) + ((n * b + p * a) / (a + b)) ^ 2 / (y + a * b / (a + b)) := by
  subst es
  field_simp
  ring

/-- For equal electron and hole densities, the resistivity multiplied by e² is (y + ab/(a + b))/n², the sum of a mutual friction term and a lattice friction term. -/
theorem resistivity_of_equal_densities (a b n y : ℝ) (ha : 0 < a) (hb : 0 < b) (hn : 0 < n) (hy : 0 < y)
    (hne : (n ^ 2 * b + n ^ 2 * a + y * (n - n) ^ 2) / (a * b + y * (a + b)) ≠ 0) :
    1 / ((n ^ 2 * b + n ^ 2 * a + y * (n - n) ^ 2) / (a * b + y * (a + b))) = (y + a * b / (a + b)) / n ^ 2 := by
  field_simp
  ring

end ConductivityOfASemimetalWithElectron
